import Mathlib

/-!
# Saturating uptake of wall film by the wafer in cyclic SiO₂ etching

In a model of cyclic SiO₂ etching, a CHF₃ plasma step deposits fluorocarbon film on the wafer and on the heated wall, and an ion step removes part of it. Here w is the film thickness on the wall at the end of a cycle, and k is the wall-to-wafer transfer coefficient of the linear model, in which the wafer takes up a film thickness k w in the next cycle. The uptake is instead assumed to saturate as k w/(1 + w/s), where s is the wall film thickness at which the uptake is half its linear value. The variable u stands for 1/s, so the uptake also reads k w/(1 + u w), and u = 0 is the linear model. The derivative of the uptake with respect to w is the local transfer coefficient. The quantities k, w and s are positive.
-/

open Real

namespace SaturatingUptakeOfWallFilmBy

/-- At fixed k and w, the derivative of the saturating uptake k w/(1 + u w) with respect to u = 1/s, taken at u = 0, is −k w². -/
theorem uptake_first_order_coefficient_in_inverse_saturation_thickness (k w : ℝ) (hk : 0 < k) (hw : 0 < w) (hne : 1 + 0 * w ≠ 0) :
    deriv (fun u ↦ k * w / (1 + u * w)) 0 = (-k) * w ^ 2 := by
  have hder : HasDerivAt (fun u ↦ k * w / (1 + u * w)) _ 0 :=
    (hasDerivAt_const _ (k * w)).fun_div (((hasDerivAt_id' _).mul_const w).const_add 1) (by positivity)
  rw [hder.deriv]
  ring

/-- The local transfer coefficient, the derivative of the saturating uptake k w/(1 + w/s) with respect to the wall film thickness w, equals k/(1 + w/s)². -/
theorem local_transfer_coefficient_of_saturating_uptake (k w s : ℝ) (hk : 0 < k) (hw : 0 < w) (hs : 0 < s) :
    deriv (fun w ↦ k * w / (1 + w / s)) w = k / (1 + w / s) ^ 2 := by
  have hder : HasDerivAt (fun w ↦ k * w / (1 + w / s)) _ w :=
    ((hasDerivAt_id' _).const_mul k).fun_div (((hasDerivAt_id' _).div_const s).const_add 1) (by positivity)
  rw [hder.deriv]
  ring

end SaturatingUptakeOfWallFilmBy
